import Mathlib

/-!
# Bulk current share and apparent activation energy of a filament and bulk oxide in parallel

A filament (f) and bulk oxide (b) form independent, ohmic, parallel paths at temperature t. Their conductances are Aᵢ·exp(−Eᵢ/(kk·t)), where kk is Boltzmann's constant and neither the prefactors Aᵢ > 0 nor the activation energies Eᵢ depend on temperature. Write Dg = E_b − E_f > 0, x = Dg/(kk·t) and lam = ln(A_b/A_f); the theorems assume lam > 0. The bulk's share of the total conductance G is ws = exp(lam − x)/(1 + exp(lam − x)). Its hot limit, at x = 0, is winf = exp(lam)/(1 + exp(lam)). The apparent activation energy, −d ln G/dβ with β = 1/(kk·t), equals E_f + Dg·ws. Its excess over E_f is thus Dg·ws, or x·ws in units of kk·t. Derivatives in x hold lam fixed; the derivative in t holds lam, Dg and kk fixed.
-/

open Real

namespace BulkCurrentShareAndApparentActivation

/-- For x > 0, the derivative of the bulk share ws with respect to x is −ws·(1 − ws). -/
theorem deriv_bulk_share_wrt_reduced_energy_difference (x lam ws : ℝ) (hx : 0 < x) (hlam : 0 < lam)
    (ews : ws = exp (lam - x) / (1 + exp (lam - x))) :
    deriv (fun x ↦ exp (lam - x) / (1 + exp (lam - x))) x = (-ws) * (1 - ws) := by
  subst ews
  have hder : HasDerivAt (fun x ↦ exp (lam - x) / (1 + exp (lam - x))) _ x :=
    ((hasDerivAt_id' _).const_sub lam).exp.fun_div (((hasDerivAt_id' _).const_sub lam).exp.const_add 1) (by positivity)
  rw [hder.deriv]
  field_simp
  ring

/-- At the hot limit x = 0, the derivative of the bulk share with respect to x is −winf·(1 − winf). -/
theorem deriv_bulk_share_at_hot_limit (lam winf : ℝ) (hlam : 0 < lam) (ewinf : winf = exp lam / (1 + exp lam)) :
    deriv (fun x ↦ exp (lam - x) / (1 + exp (lam - x))) 0 = (-winf) * (1 - winf) := by
  subst ewinf
  have hder : HasDerivAt (fun x ↦ exp (lam - x) / (1 + exp (lam - x))) _ 0 :=
    ((hasDerivAt_id' _).const_sub lam).exp.fun_div (((hasDerivAt_id' _).const_sub lam).exp.const_add 1) (by positivity)
  rw [hder.deriv]
  field_simp
  ring

/-- The filament's share of the conductance in the hot limit, 1 − winf, equals 1/(1 + exp(lam)). -/
theorem filament_share_at_hot_limit (lam winf : ℝ) (hlam : 0 < lam) (ewinf : winf = exp lam / (1 + exp lam)) :
    1 - winf = 1 / (1 + exp lam) := by
  subst ewinf
  field_simp
  ring

/-- For x > 0, the derivative with respect to x of x·ws, the excess activation energy in units of kk·t, is ws·(1 − x·(1 − ws)). -/
theorem deriv_reduced_excess_activation_energy (x lam ws : ℝ) (hx : 0 < x) (hlam : 0 < lam)
    (ews : ws = exp (lam - x) / (1 + exp (lam - x))) :
    deriv (fun x ↦ x * (exp (lam - x) / (1 + exp (lam - x)))) x = ws * (1 - x * (1 - ws)) := by
  subst ews
  have hder : HasDerivAt (fun x ↦ x * (exp (lam - x) / (1 + exp (lam - x)))) _ x :=
    (hasDerivAt_id' _).fun_mul (((hasDerivAt_id' _).const_sub lam).exp.fun_div (((hasDerivAt_id' _).const_sub lam).exp.const_add 1) (by positivity))
  rw [hder.deriv]
  field_simp
  ring

/-- The derivative of the excess activation energy Dg·ws with respect to the temperature t is kk·x²·ws·(1 − ws), with x = Dg/(kk·t) and ws the bulk share at that x. -/
theorem deriv_excess_activation_energy_wrt_temperature (lam t Dg kk : ℝ) (hlam : 0 < lam) (ht : 0 < t) (hDg : 0 < Dg) (hkk : 0 < kk) :
    deriv (fun t ↦ Dg * (exp (lam - Dg / (kk * t)) / (1 + exp (lam - Dg / (kk * t))))) t = kk * ((Dg / (kk * t)) ^ 2 * (exp (lam - Dg / (kk * t)) / (1 + exp (lam - Dg / (kk * t)))) * (1 - exp (lam - Dg / (kk * t)) / (1 + exp (lam - Dg / (kk * t))))) := by
  have hder : HasDerivAt (fun t ↦ Dg * (exp (lam - Dg / (kk * t)) / (1 + exp (lam - Dg / (kk * t))))) _ t :=
    ((((hasDerivAt_const _ Dg).fun_div ((hasDerivAt_id' _).const_mul kk) (by positivity)).const_sub lam).exp.fun_div ((((hasDerivAt_const _ Dg).fun_div ((hasDerivAt_id' _).const_mul kk) (by positivity)).const_sub lam).exp.const_add 1) (by positivity)).const_mul Dg
  rw [hder.deriv]
  field_simp
  ring

end BulkCurrentShareAndApparentActivation
